import Mathlib

/-!
# Characteristic speed and the Lax–Friedrichs update for anisotropic silicon epitaxy

In two-dimensional selective epitaxy, a silicon surface advances along its normal, at angle θ (th) to the substrate, at the assumed rate F = 1+ε·cos(mθ) (Fs). Speeds are in units of the mean rate, ε (ep) is the anisotropy strength, m (mo) a positive multiple of 4, and F′ = dF/dθ (Fp).

The level-set function φ evolves in time τ by ∂φ/∂τ+|∇φ|F = 0. Its characteristic velocity v has component vx = F·cosθ−F′·sinθ along the substrate, and |v|² = 1+m²ε²+2εc−(m²−1)ε²c² with c = cos(mθ). For ε above ε_c = 1/(m²−1) (ecs), the largest speed is V = m√(ε²+ε_c). The largest rate is F_max = 1+ε.

The Lax–Friedrichs scheme uses central differences, square-grid spacing hh, time step dtau and dissipation coefficient al. The old values of φ at a node and its east, west, north and south neighbours are fC, fE, fW, fN, fS.
-/

open Real

namespace CharacteristicSpeedAndTheLaxFriedrichs

/-- The parabola in c that gives the squared characteristic speed takes the value m²(ε² + ε_c) at c = ε_c/ε. -/
theorem squared_characteristic_speed_at_parabola_vertex (ep mo ecs : ℝ) (hep : 0 < ep) (hmo : 0 < mo) (hne : mo ^ 2 - 1 ≠ 0)
    (eecs : ecs = 1 / (mo ^ 2 - 1)) :
    1 + mo ^ 2 * ep ^ 2 + 2 * ep * (ecs / ep) - (mo ^ 2 - 1) * ep ^ 2 * (ecs / ep) ^ 2 = mo ^ 2 * (ep ^ 2 + ecs) := by
  subst eecs
  field_simp
  ring

/-- For positive grid values with fE ≠ fW, the derivative of the Lax–Friedrichs update with respect to the old centre value fC is 1 − 2·al·dtau/hh. -/
theorem lax_friedrichs_update_derivative_in_centre_value (ep al hh dtau fE fW fN fS fC mo : ℝ) (hep : 0 < ep) (hal : 0 < al) (hhh : 0 < hh)
    (hdtau : 0 < dtau) (hfE : 0 < fE) (hfW : 0 < fW) (hfN : 0 < fN) (hfS : 0 < fS)
    (hfC : 0 < fC) (hmo : 0 < mo) (hne : (fE - fW) / (2 * hh) ≠ 0) :
    deriv (fun fC ↦ fC - dtau * (√(((fE - fW) / (2 * hh)) ^ 2 + ((fN - fS) / (2 * hh)) ^ 2) * (1 + ep * cos (mo * arctan ((fN - fS) / (2 * hh) / ((fE - fW) / (2 * hh)))))) + al * dtau / (2 * hh) * (fE + fW + fN + fS - 4 * fC)) fC = 1 - 2 * al * dtau / hh := by
  have hder : HasDerivAt (fun fC ↦ fC - dtau * (√(((fE - fW) / (2 * hh)) ^ 2 + ((fN - fS) / (2 * hh)) ^ 2) * (1 + ep * cos (mo * arctan ((fN - fS) / (2 * hh) / ((fE - fW) / (2 * hh)))))) + al * dtau / (2 * hh) * (fE + fW + fN + fS - 4 * fC)) _ fC :=
    ((hasDerivAt_id' _).sub_const (dtau * (√(((fE - fW) / (2 * hh)) ^ 2 + ((fN - fS) / (2 * hh)) ^ 2) * (1 + ep * cos (mo * arctan ((fN - fS) / (2 * hh) / ((fE - fW) / (2 * hh)))))))).fun_add ((((hasDerivAt_id' _).const_mul 4).const_sub (fE + fW + fN + fS)).const_mul (al * dtau / (2 * hh)))
  rw [hder.deriv]
  ring

/-- For m = 4, with V = 4√(ε² + 1/15) and F_max = 1 + ε, the difference V² − 2F_max² equals 14ε² − 4ε − 14/15. -/
theorem fourfold_squared_speed_minus_twice_squared_max_rate (ep : ℝ) (hep : 0 < ep) (hne : 4 ^ 2 - 1 ≠ 0) :
    (4 * √(ep ^ 2 + 1 / (4 ^ 2 - 1))) ^ 2 - 2 * (1 + ep) ^ 2 = 14 * ep ^ 2 - 4 * ep - 14 / 15 := by
  field_simp
  rw [Real.sq_sqrt (by positivity)]
  ring

/-- At an angle θ > 0 with sin θ ≠ 0, the derivative of F/sin θ with respect to θ is −vx/sin²θ, where vx is the characteristic velocity's component along the substrate. -/
theorem derivative_of_growth_rate_over_sine (ep th mo Fp Fs vx : ℝ) (hep : 0 < ep) (hth : 0 < th) (hmo : 0 < mo) (hne : sin th ≠ 0)
    (hne1 : (sin th) ^ 2 ≠ 0) (eFp : Fp = deriv (fun th ↦ 1 + ep * cos (mo * th)) th)
    (eFs : Fs = 1 + ep * cos (mo * th)) (evx : vx = Fs * cos th - Fp * sin th) :
    deriv (fun th ↦ (1 + ep * cos (mo * th)) / sin th) th = (-vx) / (sin th) ^ 2 := by
  subst evx eFs eFp
  have hder1 : HasDerivAt (fun th ↦ (1 + ep * cos (mo * th)) / sin th) _ th :=
    ((((hasDerivAt_id' _).const_mul mo).cos.const_mul ep).const_add 1).fun_div (hasDerivAt_id' _).sin hne
  have hder2 : HasDerivAt (fun th ↦ 1 + ep * cos (mo * th)) _ th :=
    (((hasDerivAt_id' _).const_mul mo).cos.const_mul ep).const_add 1
  rw [hder1.deriv, hder2.deriv]
  ring

end CharacteristicSpeedAndTheLaxFriedrichs
